import Mathlib

/-!
# Vacancy and hydrogen doping of an oxide film and its contact resistance

An oxide film equilibrates with independent O₂ and H₂ reservoirs. Dilute oxygen vacancies (charge +2) and hydrogen donors (+1) supply non-degenerate electrons of density n. Mass action and neutrality give y³ − ry − 1 = 0, where y = n/n_V, r = (n_H/n_V)², and n_V, n_H are the electron densities from each donor alone; equivalently z³ − z = r^(−3/2) with z = n/n_H.

cV is the vacancy density, aV the density of vacancy sites, f hydrogen's share of the electrons. u is an auxiliary variable in the Cardano substitution, but r^(−3/2) in the hydrogen limit.

Under a metal contact of length ll, the film has sheet resistance rs and transfer length lt; the specific contact resistivity is rs·lt². At distance x from the entry edge, the film current relative to the entering current is sinh((ll − x)/lt)/sinh(ll/lt).
-/

open Real

namespace VacancyAndHydrogenDopingOfAn

/-- The mixing free energy of dilute vacancies per volume, divided by kT, is cV·(ln(cV/aV) − 1). Its derivative with respect to the vacancy density cV is ln(cV/aV). -/
theorem deriv_dilute_mixing_free_energy (cV aV : ℝ) (hcV : 0 < cV) (haV : 0 < aV) :
    deriv (fun cV ↦ cV * (log (cV / aV) - 1)) cV = log (cV / aV) := by
  have hder : HasDerivAt (fun cV ↦ cV * (log (cV / aV) - 1)) _ cV :=
    (hasDerivAt_id' _).fun_mul ((((hasDerivAt_id' _).div_const aV).log (by positivity)).sub_const 1)
  rw [hder.deriv]
  field_simp
  ring

/-- The substitution y = u + r/(3u) for the scaled electron density turns y³ − ry into u³ + r³/(27u³). -/
theorem cardano_substitution_in_density_cubic (u r : ℝ) (hu : 0 < u) (hr : 0 < r) :
    (u + r / (3 * u)) ^ 3 - r * (u + r / (3 * u)) = u ^ 3 + r ^ 3 / (27 * u ^ 3) := by
  field_simp
  ring

/-- Inserting the vacancy-limit approximation y = 1 + r/3 into y³ − ry − 1 leaves exactly r³/27. -/
theorem vacancy_limit_approximation_residual (r : ℝ) (hr : 0 < r) :
    (1 + r / 3) ^ 3 - r * (1 + r / 3) - 1 = r ^ 3 / 27 := by
  ring

/-- With u standing for r^(−3/2), inserting the hydrogen-limit approximation z = 1 + u/2 into z³ − z − u leaves exactly 3u²/4 + u³/8. -/
theorem hydrogen_limit_approximation_residual (u : ℝ) (hu : 0 < u) :
    (1 + u / 2) ^ 3 - (1 + u / 2) - u = 3 * u ^ 2 / 4 + u ^ 3 / 8 := by
  ring

/-- The expressions s_H = f/(2(3 − f)) and s_O = −(1 − f)/(2(3 − f)) for the local exponents of the electron density in the hydrogen and oxygen pressures satisfy 4s_H − 6s_O = 1. -/
theorem pressure_exponents_sum_rule (f : ℝ) (hf : 0 < f) (hne : 2 * (3 - f) ≠ 0) :
    4 * f / (2 * (3 - f)) + 6 * (1 - f) / (2 * (3 - f)) = 1 := by
  grind

/-- The contact resistance times the contact width, expressed as −rs·lt² times the x-derivative of the relative current profile at the entry edge x = 0, equals rs·lt·coth(ll/lt). -/
theorem contact_resistance_times_width_eq_coth (ll lt rs : ℝ) (hll : 0 < ll) (hlt : 0 < lt) (hrs : 0 < rs) :
    (-rs) * lt ^ 2 * deriv (fun x ↦ sinh ((ll - x) / lt) / sinh (ll / lt)) 0 = rs * lt / tanh (ll / lt) := by
  have hder : HasDerivAt (fun x ↦ sinh ((ll - x) / lt) / sinh (ll / lt)) _ 0 :=
    (((hasDerivAt_id' _).const_sub ll).div_const lt).sinh.div_const (sinh (ll / lt))
  rw [hder.deriv]
  simp only [Real.sinh_eq, Real.cosh_eq, Real.tanh_eq_sinh_div_cosh]
  field_simp
  ring

end VacancyAndHydrogenDopingOfAn
